import Mathlib

/-!
# Cross-coupled transistor latch with unequal bitline capacitances

Two identical cross-coupled n-channel transistors draw currents I₁ and I₂ from bitlines of capacitances C₁ = Cm(1 + δ/2) and C₂ = Cm(1 − δ/2), where Cm is the mean capacitance and δ the relative imbalance. A tail source holds I₁ + I₂ = 2J. The bitline voltage difference v = V₁ − V₂ obeys dv/dt = I₂/C₂ − I₁/C₁. At the decision threshold dv/dt = 0, so I₁ = J(1 + δ/2) and I₂ = J(1 − δ/2).

Both transistors stay saturated and are assumed to obey x = Q(1 + Q), where x is the drain current divided by a current scale Iₛ and Q is a dimensionless parameter. In the capacitance ratio theorem, x is the normalized mean current J/Iₛ. Each transistor has transconductance gm at current J, so to first order in v, I₁ = J − gm·v/2 and I₂ = J + gm·v/2.
-/

open Real

namespace CrossCoupledTransistorLatchWithUnequal

/-- For a normalized drain current x > 0, the value Q = (√(1 + 4x) − 1)/2 satisfies the current law Q(1 + Q) = x. -/
theorem closed_form_parameter_solves_current_law (x Q : ℝ) (hx : 0 < x) (eQ : Q = (√(1 + 4 * x) - 1) / 2) :
    Q * (1 + Q) = x := by
  subst eQ
  grind

/-- With ε = 1 − δ/2 and x = J/Iₛ > 0, the capacitance ratio C₁/C₂ = (2 − ε)/ε equals 2x − 1 at ε = 1/x, the value for which the current I₂ = Jε at the decision threshold equals Iₛ. -/
theorem capacitance_ratio_when_second_current_equals_current_scale (x : ℝ) (hx : 0 < x) :
    (2 - 1 / x) / (1 / x) = 2 * x - 1 := by
  field_simp

/-- For balanced bitlines (δ = 0) and currents linearized in v, the derivative of I₂/C₂ − I₁/C₁ with respect to v, taken at any v > 0, equals gm/Cm. -/
theorem balanced_latch_growth_rate_is_transconductance_over_capacitance (gm Cm J v : ℝ) (hgm : 0 < gm) (hCm : 0 < Cm) (hJ : 0 < J) (hv : 0 < v)
    (hne : Cm * (1 - 0 / 2) ≠ 0) (hne1 : Cm * (1 + 0 / 2) ≠ 0) :
    deriv (fun v ↦ (J + gm * v / 2) / (Cm * (1 - 0 / 2)) - (J - gm * v / 2) / (Cm * (1 + 0 / 2))) v = gm / Cm := by
  have hder : HasDerivAt (fun v ↦ (J + gm * v / 2) / (Cm * (1 - 0 / 2)) - (J - gm * v / 2) / (Cm * (1 + 0 / 2))) _ v :=
    (((((hasDerivAt_id' _).const_mul gm).div_const 2).const_add J).div_const (Cm * (1 - 0 / 2))).fun_sub (((((hasDerivAt_id' _).const_mul gm).div_const 2).const_sub J).div_const (Cm * (1 + 0 / 2)))
  rw [hder.deriv]
  ring

end CrossCoupledTransistorLatchWithUnequal
